import Mathlib

/-!
# Current modulation on a wavy cathode

A metal cathode with the profile y = ep·sin(q·x) lies below an electrolyte of uniform conductivity k. The anode is far away, and the mean cathodic current density J0 is fixed. To first order in the amplitude ep, the electrolyte potential is a constant plus J0·y/k + ep·B·sin(q·x)·exp(−q·y), where x runs along the cathode, y points into the electrolyte, q is the wavenumber and B is the coefficient of the field distortion.

The electrode reaction follows Butler–Volmer kinetics with cathodic overpotential v, exchange current density jx, and cathodic and anodic transfer coefficients ac and aa; vt is RT/F. The length el is k times the derivative of the overpotential with respect to the current density, taken at the mean current density. In the last theorem the profile amplitude is called am, and the relative current modulation has the amplitude q·am/(1 + q·el).
-/

open Real

namespace CurrentModulationOnAWavyCathode

/-- At zero profile amplitude, the electrolyte potential at the cathode surface changes with the amplitude at the rate (J0/k + B)·sin(q·x), here for positive B. -/
theorem deriv_surface_potential_wrt_amplitude_at_zero (x q k J0 B : ℝ) (hx : 0 < x) (hq : 0 < q) (hk : 0 < k) (hJ0 : 0 < J0) (hB : 0 < B) :
    deriv (fun ep ↦ J0 * (ep * sin (q * x)) / k + ep * B * sin (q * x) * exp ((-q) * (ep * sin (q * x)))) 0 = (J0 / k + B) * sin (q * x) := by
  have hder : HasDerivAt (fun ep ↦ J0 * (ep * sin (q * x)) / k + ep * B * sin (q * x) * exp ((-q) * (ep * sin (q * x)))) _ 0 :=
    ((((hasDerivAt_id' _).mul_const (sin (q * x))).const_mul J0).div_const k).fun_add ((((hasDerivAt_id' _).mul_const B).mul_const (sin (q * x))).fun_mul (((hasDerivAt_id' _).mul_const (sin (q * x))).const_mul (-q)).exp)
  rw [hder.deriv]
  simp
  ring

/-- The derivative of the Tafel overpotential with respect to the current density is vt/(ac·J0) at the current density J0. -/
theorem deriv_tafel_overpotential_wrt_current_density (J0 vt ac jx : ℝ) (hJ0 : 0 < J0) (hvt : 0 < vt) (hac : 0 < ac) (hjx : 0 < jx) :
    deriv (fun J0 ↦ vt / ac * log (J0 / jx)) J0 = vt / (ac * J0) := by
  have hder : HasDerivAt (fun J0 ↦ vt / ac * log (J0 / jx)) _ J0 :=
    (((hasDerivAt_id' _).div_const jx).log (by positivity)).const_mul (vt / ac)
  rw [hder.deriv]
  field_simp

/-- At zero overpotential, the Butler–Volmer current density has the slope jx·(aa + ac)/vt with respect to the overpotential. -/
theorem deriv_butler_volmer_current_at_zero_overpotential (vt ac aa jx : ℝ) (hvt : 0 < vt) (hac : 0 < ac) (haa : 0 < aa) (hjx : 0 < jx) :
    deriv (fun v ↦ jx * (exp (ac * v / vt) - exp ((-aa) * v / vt))) 0 = jx * (aa + ac) / vt := by
  have hder : HasDerivAt (fun v ↦ jx * (exp (ac * v / vt) - exp ((-aa) * v / vt))) _ 0 :=
    ((((hasDerivAt_id' _).const_mul ac).div_const vt).exp.fun_sub (((hasDerivAt_id' _).const_mul (-aa)).div_const vt).exp).const_mul jx
  rw [hder.deriv]
  simp
  ring

/-- At fixed am and el, the derivative of the relative current modulation amplitude with respect to the wavenumber is am/(1 + q·el)². -/
theorem deriv_modulation_amplitude_wrt_wavenumber (q el am : ℝ) (hq : 0 < q) (hel : 0 < el) (ham : 0 < am) :
    deriv (fun q ↦ q * am / (1 + q * el)) q = am / (1 + q * el) ^ 2 := by
  have hder : HasDerivAt (fun q ↦ q * am / (1 + q * el)) _ q :=
    ((hasDerivAt_id' _).mul_const am).fun_div (((hasDerivAt_id' _).mul_const el).const_add 1) (by positivity)
  rw [hder.deriv]
  ring

end CurrentModulationOnAWavyCathode
